import Mathlib

/-!
# WKB radicands near the circular orbit at a conical intersection

Two electronic states of a homonuclear trimer such as Li₃ meet conically, with linear coupling. In scaled units the adiabatic sheets are ±r, where r is the distance from the apex. For energy ε and half-integer angular momentum j, let μ = |j|/ε^(3/2).

The WKB action on the upper sheet contains the square root of z²(1 − z) − μ², with z = r/ε. Its two positive roots merge at z = 2/3 when μ² = 4/27, which is the circular orbit. In the first theorem, t = 2/3 − z is the inward displacement from that orbit.

The exponent for loss to the lower sheet is a momentum-space barrier integral containing the square root of μ² − z²(1 − z). In the second theorem, z is its integration variable, defined by p² = ε(1 − z), with p the scaled momentum. Both theorems are algebraic identities for these radicands.
-/

open Real

namespace WkbRadicandsNearTheCircularOrbit

/-- At z = 2/3 − t with t > 0, the cubic z²(1 − z) in the radicand of the action equals 4/27 − t² + t³. -/
theorem action_radicand_cubic_expanded_about_circular_orbit (t : ℝ) (ht : 0 < t) :
    (2 / 3 - t) ^ 2 * (1 - (2 / 3 - t)) = 4 / 27 - t ^ 2 + t ^ 3 := by
  ring

/-- At the circular-orbit value μ² = 4/27 and for z > 0, the barrier radicand μ² − z²(1 − z) factorises as (z − 2/3)²(z + 1/3). -/
theorem barrier_radicand_factorises_at_circular_orbit (z : ℝ) (hz : 0 < z) :
    4 / 27 - z ^ 2 * (1 - z) = (z - 2 / 3) ^ 2 * (z + 1 / 3) := by
  ring

end WkbRadicandsNearTheCircularOrbit
